import Mathlib

/-!
# Polishing grains: cracking load of a sharp grain and contact pressure of a smooth sphere

Load-bearing abrasive grains of diameter ds share equally a nominal pressure ps on a flat workpiece. Their full cross-sections cover the area fraction fs, so each carries the load P = π·ds²·ps/(4·fs).

A sharp grain makes a plastic contact of radius a, with P = π·a²·Hs, where Hs is the hardness. In the model, the tension below it falls linearly from the peak ths·Hs to zero at radius b = ets·a; ths and ets are dimensionless parameters. A penny-shaped crack centred in this zone can first advance at b = (27π²/64)·(Ks/(ths·Hs))², where Ks is the fracture toughness.

For a frictionless elastic sphere of radius ρ on a flat of the same solid, with plane-strain modulus Es, Hertz's law gives the cube of the mean contact pressure as (2·Es/(3ρ))²·P/π³.

These relations are premises; the theorems prove the algebra of combining them.
-/

open Real

namespace PolishingGrainsCrackingLoadOfA

/-- The load π·a²·Hs at the critical contact radius a = (27π²/64)·(Ks/(ths·Hs))²/ets equals λ·Ks⁴/Hs³, with λ = π·(27π²/64)²/(ets²·ths⁴). -/
theorem cracking_load_from_critical_contact_radius (Ks Hs ths ets : ℝ) (hKs : 0 < Ks) (hHs : 0 < Hs) (hths : 0 < ths) (hets : 0 < ets) :
    π * (27 * π ^ 2 / 64 * (Ks / (ths * Hs)) ^ 2 / ets) ^ 2 * Hs = π / (ets ^ 2 * ths ^ 4) * (27 * π ^ 2 / 64) ^ 2 * Ks ^ 4 / Hs ^ 3 := by
  field_simp

/-- For a smooth sphere of radius ds/2 under the load π·ds²·ps/(4·fs), the Hertz expression for the cube of the mean contact pressure equals 4·Es²·ps/(9π²·fs), which does not contain the diameter ds. -/
theorem hertz_mean_pressure_cubed_independent_of_grain_diameter (ps fs ds Es : ℝ) (hps : 0 < ps) (hfs : 0 < fs) (hds : 0 < ds) (hEs : 0 < Es) :
    (2 * Es / (3 * ds / 2)) ^ 2 * (π * ds ^ 2 * ps / (4 * fs)) / π ^ 3 = 4 * Es ^ 2 * ps / (9 * π ^ 2 * fs) := by
  field_simp
  ring

end PolishingGrainsCrackingLoadOfA
